import Mathlib

/-!
# Pair friction and dissipation in a binary polymer electrolyte

A salt of monovalent cations and anions is dissolved in a neutral polymer, an isotropic medium at uniform temperature and pressure. Along one axis, wp, wm and w0 are the mean velocities of cation, anion and polymer, and b is a velocity added to all three. In the linear force law, app and amm are the cation–cation and anion–anion coefficients, and apm is the cation–anion coefficient, the same in both ion equations by Onsager reciprocity. The pair friction coefficients, taken as positive, are kp (cation–polymer), km (anion–polymer) and kx (cation–anion). For cation, anion and polymer, gp, gm and g0 are the concentration times the derivative of the electrochemical potential with respect to position. Each is set equal to the sum, over the other two species, of the pair coefficient times the other species' velocity minus its own.
-/

open Real

namespace PairFrictionAndDissipationInA

/-- For the cation, minus the linear combination of ion velocities relative to the polymer equals a sum of pair friction terms with the anion and the polymer. The pair coefficients are -apm for cation–anion and app + apm for cation–polymer. -/
theorem cation_linear_law_as_pair_friction (wp wm w0 app apm : ℝ) :
    -(app * (wp - w0) + apm * (wm - w0)) = (-apm) * (wm - wp) + (app + apm) * (w0 - wp) := by
  ring

/-- For the anion, minus the linear combination of ion velocities relative to the polymer equals a sum of pair friction terms with the cation and the polymer. The pair coefficients are -apm for cation–anion and amm + apm for anion–polymer. -/
theorem anion_linear_law_as_pair_friction (wp wm w0 amm apm : ℝ) :
    -(apm * (wp - w0) + amm * (wm - w0)) = (-apm) * (wp - wm) + (amm + apm) * (w0 - wm) := by
  ring

/-- With the pair friction law for all three species, the concentration-weighted electrochemical potential gradients of cation, anion and polymer add up to zero. -/
theorem pair_friction_forces_sum_to_zero (kp km kx wp wm w0 g0 gm gp : ℝ) (hkp : 0 < kp) (hkm : 0 < km) (hkx : 0 < kx)
    (eg0 : g0 = kp * (wp - w0) + km * (wm - w0)) (egm : gm = kx * (wp - wm) + km * (w0 - wm))
    (egp : gp = kx * (wm - wp) + kp * (w0 - wp)) :
    gp + gm + g0 = 0 := by
  subst egp egm eg0
  ring

/-- With the pair friction law, the dissipation, computed with a common velocity b added to all species, equals the sum over the three pairs of the friction coefficient times the squared velocity difference. The result does not contain b. -/
theorem dissipation_eq_sum_of_pair_friction_terms (kp km kx wp wm w0 b g0 gm gp : ℝ) (hkp : 0 < kp) (hkm : 0 < km) (hkx : 0 < kx)
    (eg0 : g0 = kp * (wp - w0) + km * (wm - w0)) (egm : gm = kx * (wp - wm) + km * (w0 - wm))
    (egp : gp = kx * (wm - wp) + kp * (w0 - wp)) :
    -(gp * (wp + b) + gm * (wm + b) + g0 * (w0 + b)) = kx * (wp - wm) ^ 2 + kp * (wp - w0) ^ 2 + km * (wm - w0) ^ 2 := by
  subst egp egm eg0
  ring

end PairFrictionAndDissipationInA
